import Mathlib

/-!
# Preferential sputtering of a binary target with a mixed surface layer

Ions sputter a binary target AB that initially has the atomic fraction b of A at every depth. A surface layer of fixed thickness w stays perfectly mixed and takes in unchanged bulk material as the surface recedes. The number density of atoms is n everywhere, and the target holds no implanted ions. The fluence f is the number of incident ions per unit area.

At fluence f the layer has the atomic fraction cl of A. Per incident ion, a1·cl atoms of A and a2·(1 − cl) atoms of B leave the target, where a1 and a2 are the constant component yields of A and B. The abbreviation kk stands for (1 − b)·a1 + b·a2, and ci = b·a2/kk is the final fraction of A in the layer. The fraction cl starts at b and approaches ci exponentially, with the fluence scale n·w/kk.
-/

open Real

namespace PreferentialSputteringOfABinaryTarget

/-- The emission of A per incident ion, minus the bulk fraction of A times the total emission, equals kk times the difference between the layer's current and final fractions of A. -/
theorem excess_emission_eq_mul_composition_difference (n w b f a1 a2 kk ci cl : ℝ) (hn : 0 < n) (hw : 0 < w) (hb : 0 < b) (hf : 0 < f)
    (ha1 : 0 < a1) (ha2 : 0 < a2) (hne : kk ≠ 0) (ekk : kk = (1 - b) * a1 + b * a2)
    (eci : ci = b * a2 / kk) (ecl : cl = ci + (b - ci) * exp ((-f) * kk / (n * w))) :
    a1 * cl - b * (a1 * cl + a2 * (1 - cl)) = kk * (cl - ci) := by
  subst ecl eci ekk
  grind

/-- The exponential composition satisfies the balance of A in the mixed layer: n·w times the derivative of the layer's fraction of A with respect to fluence equals the A atoms taken in from the bulk minus the A atoms emitted, both per incident ion. -/
theorem exponential_composition_satisfies_layer_balance (n w b f a1 a2 kk ci cl : ℝ) (hn : 0 < n) (hw : 0 < w) (hb : 0 < b) (hf : 0 < f)
    (ha1 : 0 < a1) (ha2 : 0 < a2) (hne : kk ≠ 0) (hne1 : (1 - b) * a1 + b * a2 ≠ 0)
    (ekk : kk = (1 - b) * a1 + b * a2) (eci : ci = b * a2 / kk)
    (ecl : cl = ci + (b - ci) * exp ((-f) * kk / (n * w))) :
    n * w * deriv (fun f ↦ b * a2 / ((1 - b) * a1 + b * a2) + (b - b * a2 / ((1 - b) * a1 + b * a2)) * exp ((-f) * ((1 - b) * a1 + b * a2) / (n * w))) f = b * (a1 * cl + a2 * (1 - cl)) - a1 * cl := by
  subst ecl eci ekk
  have hder : HasDerivAt (fun f ↦ b * a2 / ((1 - b) * a1 + b * a2) + (b - b * a2 / ((1 - b) * a1 + b * a2)) * exp ((-f) * ((1 - b) * a1 + b * a2) / (n * w))) _ f :=
    ((((hasDerivAt_id' _).fun_neg.mul_const ((1 - b) * a1 + b * a2)).div_const (n * w)).exp.const_mul (b - b * a2 / ((1 - b) * a1 + b * a2))).const_add (b * a2 / ((1 - b) * a1 + b * a2))
  rw [hder.deriv]
  field_simp
  ring

end PreferentialSputteringOfABinaryTarget
